import Mathlib

/-!
# Efficiency of a resist comparison with a limited number of splits per lot

Linewidths of vs resists are compared in lots, each holding ks distinct resists, one wafer per split. The design is balanced: each resist occurs in rs lots and each pair in lams lots, so lams = rs(ks − 1)/(vs − 1). A measurement is a fixed resist effect plus a fixed lot effect plus an error; errors are uncorrelated, with zero mean and variance σ².

Eliminating the lot effects from the least-squares equations leaves a matrix C for the resist effects, with diagonal entries rs(1 − 1/ks) and other entries −lams/ks. An estimated resist difference has variance 2·ks·σ²/(lams·vs), compared with 2σ²/rs in complete blocks, where every lot holds all resists. The efficiency factor is the complete-block variance divided by the design's variance, at equal rs and σ². These expressions are taken as given, and all counts are treated as real numbers.
-/

open Real

namespace EfficiencyOfAResistComparisonWith

/-- In a balanced design, the diagonal entry rs(1 − 1/ks) of C equals (lams·vs/ks)(1 − 1/vs). -/
theorem diagonal_entry_of_balanced_design_matrix (vs ks rs lams : ℝ) (hvs : 0 < vs) (hks : 0 < ks) (hrs : 0 < rs) (hne : vs - 1 ≠ 0)
    (elams : lams = rs * (ks - 1) / (vs - 1)) :
    rs * (1 - 1 / ks) = lams * vs / ks * (1 - 1 / vs) := by
  subst elams
  field_simp

/-- In a balanced design, the ratio of the complete-block variance 2/rs to the design's variance 2·ks/(lams·vs), both in units of σ², equals vs(ks − 1)/(ks(vs − 1)). -/
theorem efficiency_factor_of_balanced_design (vs ks rs lams : ℝ) (hvs : 0 < vs) (hks : 0 < ks) (hrs : 0 < rs) (hne : vs - 1 ≠ 0)
    (hne1 : 2 * ks / (lams * vs) ≠ 0) (hne2 : lams * vs ≠ 0) (hne3 : ks * (vs - 1) ≠ 0)
    (elams : lams = rs * (ks - 1) / (vs - 1)) :
    2 / rs / (2 * ks / (lams * vs)) = vs * (ks - 1) / (ks * (vs - 1)) := by
  subst elams
  field_simp

/-- Going from ks to ks + 1 splits per lot changes the efficiency factor vs(ks − 1)/(ks(vs − 1)) by vs/((vs − 1)·ks·(ks + 1)). -/
theorem efficiency_gain_from_one_more_split (vs ks : ℝ) (hvs : 0 < vs) (hks : 0 < ks) (hne : (ks + 1) * (vs - 1) ≠ 0)
    (hne1 : ks * (vs - 1) ≠ 0) (hne2 : (vs - 1) * ks * (ks + 1) ≠ 0) :
    vs * ks / ((ks + 1) * (vs - 1)) - vs * (ks - 1) / (ks * (vs - 1)) = vs / ((vs - 1) * ks * (ks + 1)) := by
  field_simp
  ring

end EfficiencyOfAResistComparisonWith
